import Mathlib

/-!
# Half-waves in a laser cavity: derivatives in wavelength and temperature

A guided mode of vacuum wavelength x runs along a laser cavity that is uniformly warmed by t above a reference temperature. Its effective index is modelled as n = A + B/x² + C·t, where A is the constant part, B the coefficient of the dispersion term 1/x², and C the derivative of n with respect to temperature at fixed wavelength. The cavity length is L = q·(1 + a·t), where q is the length at the reference temperature and a the expansion coefficient referred to q. All these quantities are taken as positive. The theorems concern M = 2·n·L/x, the cavity length counted in half-wavelengths of the guided light. The group index is n_g = n − x·∂n/∂x, with the derivative taken at fixed temperature.
-/

open Real

namespace HalfWavesInALaserCavity

/-- At fixed temperature, the derivative of the half-wave count M with respect to the vacuum wavelength is −2·n_g·L/x², where n_g is the group index. -/
theorem deriv_half_wave_count_wavelength_eq_group_index (x A B C a t q : ℝ) (hx : 0 < x) (hA : 0 < A) (hB : 0 < B) (hC : 0 < C) (ha : 0 < a)
    (ht : 0 < t) (hq : 0 < q) :
    deriv (fun x ↦ 2 * (A + B / x ^ 2 + C * t) * q * (1 + a * t) / x) x = (-2) * q * (1 + a * t) * (A + B / x ^ 2 + C * t - x * deriv (fun x ↦ A + B / x ^ 2 + C * t) x) / x ^ 2 := by
  have hder1 : HasDerivAt (fun x ↦ 2 * (A + B / x ^ 2 + C * t) * q * (1 + a * t) / x) _ x :=
    (((((((hasDerivAt_const _ B).fun_div ((hasDerivAt_id' _).fun_pow 2) (by positivity)).const_add A).add_const (C * t)).const_mul 2).mul_const q).mul_const (1 + a * t)).fun_div (hasDerivAt_id' _) (by positivity)
  have hder2 : HasDerivAt (fun x ↦ A + B / x ^ 2 + C * t) _ x :=
    (((hasDerivAt_const _ B).fun_div ((hasDerivAt_id' _).fun_pow 2) (by positivity)).const_add A).add_const (C * t)
  rw [hder1.deriv, hder2.deriv]
  ring

/-- At fixed wavelength, the derivative of the half-wave count M with respect to temperature is 2·L/x times the sum of the thermal index coefficient C and the index n multiplied by the relative expansion rate a/(1 + a·t) of the cavity. -/
theorem deriv_half_wave_count_temperature (x A B C a t q : ℝ) (hx : 0 < x) (hA : 0 < A) (hB : 0 < B) (hC : 0 < C) (ha : 0 < a)
    (ht : 0 < t) (hq : 0 < q) :
    deriv (fun t ↦ 2 * (A + B / x ^ 2 + C * t) * q * (1 + a * t) / x) t = 2 * q * (1 + a * t) / x * (C + (A + B / x ^ 2 + C * t) * a / (1 + a * t)) := by
  have hder : HasDerivAt (fun t ↦ 2 * (A + B / x ^ 2 + C * t) * q * (1 + a * t) / x) _ t :=
    ((((((hasDerivAt_id' _).const_mul C).const_add (A + B / x ^ 2)).const_mul 2).mul_const q).fun_mul (((hasDerivAt_id' _).const_mul a).const_add 1)).div_const x
  rw [hder.deriv]
  field_simp

end HalfWavesInALaserCavity
